import Mathlib

/-!
# Trap growth from a logistic spread of bond energies

Hot carriers break bonds at a silicon/oxide interface independently, by first-order kinetics and without repair, each leaving one trap. A bond of energy En breaks at the rate k = ka·exp(−En/et), with constant prefactor ka and stress energy et; t is the stress time. Bond energies follow a logistic distribution with scale sa and centre Ea. The breaking front is the energy where k·t = 1. In the lifetime theorem, Ea instead denotes the energy the front must reach for a chosen damage limit. Treating the front as a sharp step gives the broken fraction F₀ = y/(1+y), where y = (t/τ)^(et/sa) and τ is the time when the front reaches the distribution's centre. The correction factor Cc is defined by F/(1−F) = Cc·y, where F is the broken fraction without this approximation.
-/

open Real

namespace TrapGrowthFromALogisticSpread

/-- For positive rate k and time t, the probability f = 1 − exp(−k·t) that a bond is broken satisfies df/dt = k·(1 − f). -/
theorem breaking_probability_obeys_first_order_kinetics (t k : ℝ) (ht : 0 < t) (hk : 0 < k) :
    deriv (fun t ↦ 1 - exp ((-k) * t)) t = k * (1 - (1 - exp ((-k) * t))) := by
  have hder : HasDerivAt (fun t ↦ 1 - exp ((-k) * t)) _ t :=
    ((hasDerivAt_id' _).const_mul (-k)).exp.const_sub 1
  rw [hder.deriv]
  ring

/-- The fraction of bonds with energy below En, G = 1/(1 + exp(−(En − Ea)/sa)), has the derivative G·(1 − G)/sa with respect to En. -/
theorem logistic_bond_energy_density (sa Ea En : ℝ) (hsa : 0 < sa) (hEa : 0 < Ea) :
    deriv (fun En ↦ 1 / (1 + exp ((-(En - Ea)) / sa))) En = 1 / (1 + exp ((-(En - Ea)) / sa)) * (1 - 1 / (1 + exp ((-(En - Ea)) / sa))) / sa := by
  have hder : HasDerivAt (fun En ↦ 1 / (1 + exp ((-(En - Ea)) / sa))) _ En :=
    (hasDerivAt_const _ 1).fun_div ((((hasDerivAt_id' _).sub_const Ea).fun_neg.div_const sa).exp.const_add 1) (by positivity)
  rw [hder.deriv]
  field_simp
  ring

/-- At fixed ka and Ea, the time t₀ = exp(Ea/et)/ka that the front takes to reach the energy Ea has the logarithmic sensitivity to stress et·d(ln t₀)/d(et) = −Ea/et. -/
theorem sharp_front_lifetime_sensitivity_to_stress (ka et Ea : ℝ) (hka : 0 < ka) (het : 0 < et) (hEa : 0 < Ea) :
    et * deriv (fun et ↦ log (exp (Ea / et) / ka)) et = (-Ea) / et := by
  have hder : HasDerivAt (fun et ↦ log (exp (Ea / et) / ka)) _ et :=
    (((hasDerivAt_const _ Ea).fun_div (hasDerivAt_id' _) (by positivity)).exp.div_const ka).log (by positivity)
  rw [hder.deriv]
  field_simp
  ring

/-- For positive y and Cc, the corrected broken fraction Cc·y/(1 + Cc·y) divided by the sharp-front fraction y/(1 + y) equals Cc·(1 + y)/(1 + Cc·y). -/
theorem ratio_of_corrected_to_sharp_front_broken_fraction (y Cc : ℝ) (hy : 0 < y) (hCc : 0 < Cc) :
    Cc * y / (1 + Cc * y) / (y / (1 + y)) = Cc * (1 + y) / (1 + Cc * y) := by
  field_simp

end TrapGrowthFromALogisticSpread
